import Mathlib

/-!
# Temperature dependence of the saturated water content of a polyimide film

A polyimide film sorbs water from vapour by Henry's law. Energies are molar, T is the absolute temperature, Ta a reference temperature, b = 1/T and Rg the gas constant.

For water in one state, ha and sa are the enthalpy and entropy at Ta, and cp is the constant heat capacity; the chemical potential is enthalpy minus T times entropy.

The solubility is s0·exp(hs/(Rg·T)), the saturation pressure q0·exp(−hv/(Rg·T)) and the diffusivity d0·exp(−ed/(Rg·T)). Here hs is the heat released on sorption from vapour, hv the heat of vaporisation, ed the activation energy of diffusion, and s0, q0, d0 are prefactors. Saturated content is solubility times saturation pressure; permeability is diffusivity times solubility.

With drifting heats, hv − hs is e1 + k·(T − Ta). An activation energy is −Rg times the derivative of a quantity's logarithm with respect to b.
-/

open Real

namespace TemperatureDependenceOfTheSaturatedWater

/-- For water with constant heat capacity, the negative temperature derivative of the chemical potential is the molar entropy. -/
theorem neg_deriv_chemical_potential_eq_entropy (T Ta ha sa cp : ℝ) (hT : 0 < T) (hTa : 0 < Ta) (hha : 0 < ha) (hsa : 0 < sa)
    (hcp : 0 < cp) :
    -deriv (fun T ↦ ha + cp * (T - Ta) - T * (sa + cp * log (T / Ta))) T = sa + cp * log (T / Ta) := by
  have hder : HasDerivAt (fun T ↦ ha + cp * (T - Ta) - T * (sa + cp * log (T / Ta))) _ T :=
    ((((hasDerivAt_id' _).sub_const Ta).const_mul cp).const_add ha).fun_sub ((hasDerivAt_id' _).fun_mul (((((hasDerivAt_id' _).div_const Ta).log (by positivity)).const_mul cp).const_add sa))
  rw [hder.deriv]
  field_simp
  ring

/-- For water with constant heat capacity, the temperature derivative of the chemical potential divided by T is minus the molar enthalpy divided by T². -/
theorem gibbs_helmholtz_of_constant_heat_capacity (T Ta ha sa cp : ℝ) (hT : 0 < T) (hTa : 0 < Ta) (hha : 0 < ha) (hsa : 0 < sa)
    (hcp : 0 < cp) :
    deriv (fun T ↦ (ha + cp * (T - Ta) - T * (sa + cp * log (T / Ta))) / T) T = (-(ha + cp * (T - Ta))) / T ^ 2 := by
  have hder : HasDerivAt (fun T ↦ (ha + cp * (T - Ta) - T * (sa + cp * log (T / Ta))) / T) _ T :=
    (((((hasDerivAt_id' _).sub_const Ta).const_mul cp).const_add ha).fun_sub ((hasDerivAt_id' _).fun_mul (((((hasDerivAt_id' _).div_const Ta).log (by positivity)).const_mul cp).const_add sa))).fun_div (hasDerivAt_id' _) (by positivity)
  rw [hder.deriv]
  field_simp
  ring

/-- With constant heats, the logarithm of the saturated content has the temperature derivative (hv − hs)/(Rg·T²). -/
theorem deriv_log_saturated_content (T Rg hv hs s0 q0 : ℝ) (hT : 0 < T) (hRg : 0 < Rg) (hhv : 0 < hv) (hhs : 0 < hs)
    (hs0 : 0 < s0) (hq0 : 0 < q0) :
    deriv (fun T ↦ log (s0 * exp (hs / (Rg * T)) * q0 * exp ((-hv) / (Rg * T)))) T = (hv - hs) / (Rg * T ^ 2) := by
  have hder : HasDerivAt (fun T ↦ log (s0 * exp (hs / (Rg * T)) * q0 * exp ((-hv) / (Rg * T)))) _ T :=
    (((((hasDerivAt_const _ hs).fun_div ((hasDerivAt_id' _).const_mul Rg) (by positivity)).exp.const_mul s0).mul_const q0).fun_mul ((hasDerivAt_const _ (-hv)).fun_div ((hasDerivAt_id' _).const_mul Rg) (by positivity)).exp).log (by positivity)
  rw [hder.deriv]
  field_simp
  ring

/-- The closed expression for the logarithm of the saturated content relative to its value at Ta, with linearly drifting heats, has the temperature derivative (e1 + k·(T − Ta))/(Rg·T²). -/
theorem deriv_log_saturated_content_ratio_of_linear_drift (T Ta Rg e1 k : ℝ) (hT : 0 < T) (hTa : 0 < Ta) (hRg : 0 < Rg) (he1 : 0 < e1) (hk : 0 < k) :
    deriv (fun T ↦ (e1 - k * Ta) * (1 / Ta - 1 / T) / Rg + k / Rg * log (T / Ta)) T = (e1 + k * (T - Ta)) / (Rg * T ^ 2) := by
  have hder : HasDerivAt (fun T ↦ (e1 - k * Ta) * (1 / Ta - 1 / T) / Rg + k / Rg * log (T / Ta)) _ T :=
    (((((hasDerivAt_const _ 1).fun_div (hasDerivAt_id' _) (by positivity)).const_sub (1 / Ta)).const_mul (e1 - k * Ta)).div_const Rg).fun_add ((((hasDerivAt_id' _).div_const Ta).log (by positivity)).const_mul (k / Rg))
  rw [hder.deriv]
  field_simp
  ring

/-- The activation energy of the permeability is the activation energy of diffusion minus the heat of sorption. -/
theorem activation_energy_permeability (Rg hs ed b s0 d0 : ℝ) (hRg : 0 < Rg) (hhs : 0 < hs) (hed : 0 < ed) (hb : 0 < b)
    (hs0 : 0 < s0) (hd0 : 0 < d0) :
    (-Rg) * deriv (fun b ↦ log (d0 * exp ((-ed) * b / Rg) * s0 * exp (hs * b / Rg))) b = ed - hs := by
  have hder : HasDerivAt (fun b ↦ log (d0 * exp ((-ed) * b / Rg) * s0 * exp (hs * b / Rg))) _ b :=
    ((((((hasDerivAt_id' _).const_mul (-ed)).div_const Rg).exp.const_mul d0).mul_const s0).fun_mul (((hasDerivAt_id' _).const_mul hs).div_const Rg).exp).log (by positivity)
  rw [hder.deriv]
  field_simp
  ring

/-- The product of diffusivity and saturated content has the activation energy ed + hv − hs. -/
theorem activation_energy_diffusivity_mul_saturated_content (Rg hv hs ed b s0 q0 d0 : ℝ) (hRg : 0 < Rg) (hhv : 0 < hv) (hhs : 0 < hs) (hed : 0 < ed)
    (hb : 0 < b) (hs0 : 0 < s0) (hq0 : 0 < q0) (hd0 : 0 < d0) :
    (-Rg) * deriv (fun b ↦ log (d0 * exp ((-ed) * b / Rg) * s0 * exp (hs * b / Rg) * q0 * exp ((-hv) * b / Rg))) b = ed + hv - hs := by
  have hder : HasDerivAt (fun b ↦ log (d0 * exp ((-ed) * b / Rg) * s0 * exp (hs * b / Rg) * q0 * exp ((-hv) * b / Rg))) _ b :=
    ((((((((hasDerivAt_id' _).const_mul (-ed)).div_const Rg).exp.const_mul d0).mul_const s0).fun_mul (((hasDerivAt_id' _).const_mul hs).div_const Rg).exp).mul_const q0).fun_mul (((hasDerivAt_id' _).const_mul (-hv)).div_const Rg).exp).log (by positivity)
  rw [hder.deriv]
  field_simp
  ring

end TemperatureDependenceOfTheSaturatedWater
